import Mathlib

/-!
# Carrier excess energy and the drain's share of heat in a nanosheet transistor

Carriers of charge magnitude q drift at constant speed v through a uniform accelerating field E over 0 < x < L, then enter a field-free drain. Each has mean energy ε above equilibrium, zero at x = 0, and heats the lattice at the rate ε/τₑ. Assume a steady state, energy transport by drift alone, and field-independent speed, mobile charge density and relaxation time τₑ. The energy balance in the field region is dε/dx = qE − ε/s, with s = vτₑ. The drain absorbs all remaining excess energy, so its share of the field power is f = ε(L)/(qEL) = (1 − exp(−u))/u.

In the theorems, x is the distance from the start of the field region, Fq is the force qE on a carrier, ss is the distance s travelled in one relaxation time, and u is the ratio L/s.
-/

open Real

namespace CarrierExcessEnergyAndTheDrain

/-- For positive x, s and qE, the excess energy profile ε(x) = qEs(1 − exp(−x/s)) satisfies the energy balance dε/dx = qE − ε/s. -/
theorem excess_energy_profile_satisfies_energy_balance (x ss Fq : ℝ) (hx : 0 < x) (hss : 0 < ss) (hFq : 0 < Fq) :
    deriv (fun x ↦ Fq * ss * (1 - exp ((-x) / ss))) x = Fq - Fq * ss * (1 - exp ((-x) / ss)) / ss := by
  have hder : HasDerivAt (fun x ↦ Fq * ss * (1 - exp ((-x) / ss))) _ x :=
    (((hasDerivAt_id' _).fun_neg.div_const ss).exp.const_sub 1).const_mul (Fq * ss)
  rw [hder.deriv]
  field_simp
  ring

/-- The profile ε(x) = qEs(1 − exp(−x/s)) is zero at x = 0, where carriers enter the field region. -/
theorem excess_energy_profile_vanishes_at_entrance (ss Fq : ℝ) (hss : 0 < ss) (hFq : 0 < Fq) :
    Fq * ss * (1 - exp ((-0) / ss)) = 0 := by
  norm_num

/-- For u = L/s > 0, the drain's share f(u) = (1 − exp(−u))/u has logarithmic sensitivity −(u/f) df/du = 1 − u/(exp(u) − 1). -/
theorem drain_heat_share_logarithmic_sensitivity (u : ℝ) (hu : 0 < u) (hne : (1 - exp (-u)) / u ≠ 0) (hne1 : exp u - 1 ≠ 0) :
    (-u) * deriv (fun u ↦ (1 - exp (-u)) / u) u / ((1 - exp (-u)) / u) = 1 - u / (exp u - 1) := by
  have hder : HasDerivAt (fun u ↦ (1 - exp (-u)) / u) _ u :=
    ((hasDerivAt_id' _).fun_neg.exp.const_sub 1).fun_div (hasDerivAt_id' _) (by positivity)
  rw [hder.deriv]
  simp only [Real.exp_add, Real.exp_sub, Real.exp_neg]
  field_simp
  ring

end CarrierExcessEnergyAndTheDrain
